import Mathlib

/-!
# Nullcline slope and critical illumination in the light-driven Oregonator

The light-driven Oregonator models a ruthenium-catalysed chemical oscillator by ε X′ = X(1 − X) − (A z + φ)(X − Q)/(X + Q) and z′ = X − z. Here X and z are the scaled concentrations of bromous acid and oxidised catalyst, φ is the bromide source due to light, and A, Q and ε are positive parameters. On the X-nullcline, where X′ = 0, the total source A z + φ equals X(1 − X)(X + Q)/(X − Q).

For small Q and X of order Q, U = X/Q is the rescaled bromous acid concentration. With p = φ/Q, steady states are then zeros of the quadratic (1 − A)U² + (1 + A − p)U + p at leading order. The number sk = 1 + √2 is the value of U at the nullcline's left knee, its local minimum. The critical source, at which the steady state reaches this knee, is p = sk(sk − A).
-/

open Real

namespace NullclineSlopeAndCriticalIlluminationIn

/-- For X ≠ Q, the derivative with respect to X of the nullcline function X(1 − X)(X + Q)/(X − Q) is minus a cubic polynomial in X, divided by (X − Q)². -/
theorem deriv_nullcline_function (X Q : ℝ) (hX : 0 < X) (hQ : 0 < Q) (hne : X - Q ≠ 0) (hne1 : (X - Q) ^ 2 ≠ 0) :
    deriv (fun X ↦ X * (1 - X) * (X + Q) / (X - Q)) X = (-(2 * X ^ 3 - (1 + 2 * Q) * X ^ 2 + 2 * Q * (1 - Q) * X + Q ^ 2)) / (X - Q) ^ 2 := by
  have hder : HasDerivAt (fun X ↦ X * (1 - X) * (X + Q) / (X - Q)) _ X :=
    (((hasDerivAt_id' _).fun_mul ((hasDerivAt_id' _).const_sub 1)).fun_mul ((hasDerivAt_id' _).add_const Q)).fun_div ((hasDerivAt_id' _).sub_const Q) hne
  rw [hder.deriv]
  ring

/-- At the critical source p = sk(sk − A), the steady-state quadratic in U factorises into sk − U and the linear factor (A − 1)U + sk − A. -/
theorem steady_state_quadratic_factors_at_critical_source (U A sk : ℝ) (hU : 0 < U) (hA : 0 < A) (esk : sk = 1 + √2) :
    (1 - A) * U ^ 2 + (1 + A - sk * (sk - A)) * U + sk * (sk - A) = (sk - U) * ((A - 1) * U + sk - A) := by
  subst esk
  grind

end NullclineSlopeAndCriticalIlluminationIn
